import Mathlib

/-!
# Radiative and near-field excitation transfer between two dipoles

An excited donor transfers its energy to an acceptor at distance r in a lossless, nondispersive, isotropic dielectric of permittivity ep. Both are small, independently and randomly oriented electric dipoles, with transition dipole magnitudes md (donor) and ma (acceptor). The amplitude is second order in their coupling to the field, through an intermediate photon of wave number k. Kk is the wave number in the medium at the transferred angular frequency ω, and hb is ħ. The values at ω of the normalised donor emission and acceptor absorption line shapes are fd and fa.

Taken as given are Fermi's golden rule and the orientationally averaged squared amplitude (2/9)·md²·ma²·(3 + Kk²r² + Kk⁴r⁴)/(4π·ep·r³)². So are the donor's photon emission rate per unit angular frequency, γ = md²·Kk³·fd/(3π·ep·hb), and the acceptor's absorption cross section, σ = π·Kk·ma²·fa/(3·ep·hb).
-/

open Real

namespace RadiativeAndNearFieldExcitationTransfer

/-- For k ≠ Kk, the energy denominator terms 1/(Kk − k), where the donor emits the photon, and −1/(Kk + k), where the acceptor emits it, add up to k²/(Kk² − k²) when weighted by k/2. -/
theorem energy_denominators_of_two_time_orderings_combine (k Kk : ℝ) (hk : 0 < k) (hKk : 0 < Kk) (hne : Kk - k ≠ 0) (hne1 : Kk ^ 2 - k ^ 2 ≠ 0) :
    k / 2 * (1 / (Kk - k) - 1 / (Kk + k)) = k ^ 2 / (Kk ^ 2 - k ^ 2) := by
  field_simp
  ring

/-- The golden-rule transfer rate per unit angular frequency, 2π/hb² times both line shapes times the orientationally averaged squared amplitude, equals γ·σ·(3 + Kk²r² + Kk⁴r⁴)/(4π·r⁶·Kk⁴). -/
theorem golden_rule_integrand_in_terms_of_emission_rate_and_cross_section (Kk r hb ep md ma fd fa : ℝ) (hKk : 0 < Kk) (hr : 0 < r) (hhb : 0 < hb) (hep : 0 < ep)
    (hmd : 0 < md) (hma : 0 < ma) (hfd : 0 < fd) (hfa : 0 < fa) :
    2 * π / hb ^ 2 * fd * fa * (2 / 9) * md ^ 2 * ma ^ 2 * (3 + Kk ^ 2 * r ^ 2 + Kk ^ 4 * r ^ 4) / (4 * π * ep * r ^ 3) ^ 2 = md ^ 2 * Kk ^ 3 * fd / (3 * π * ep * hb) * (π * Kk * ma ^ 2 * fa / (3 * ep * hb)) * (3 + Kk ^ 2 * r ^ 2 + Kk ^ 4 * r ^ 4) / (4 * π * r ^ 6 * Kk ^ 4) := by
  field_simp
  ring

end RadiativeAndNearFieldExcitationTransfer
